import Mathlib

/-!
# The KIPZ correction in two toy models: one electron and orbital mixing

For an orbital with occupation f, unit density n and background density R from the other orbitals, the KIPZ correction is Π = E[R] − E[R + f·n] + f·(E[R + n] − E[R] − E[n]), with E the Hartree-exchange-correlation energy. At full occupation Π = −E[n]. The scaling factor is α = 1.

In the first theorem densities are single numbers, u is the unit density, R = 0, and E[x] = ga·x² + gb·x³.

In the second, two fully occupied real orbitals on sites a and b, φ₁ = (cos q, sin q) and φ₂ = (−sin q, cos q), are mixed by the angle q. Here E[n] = ga·n(a)³ + gb·n(b)³ and nᵢ = φᵢ². Up to a constant, the orbital potential vᵢ is −3·ga·nᵢ(a)² on site a and −3·gb·nᵢ(b)² on site b.

In both models ga and gb are positive.
-/

open Real

namespace TheKipzCorrectionInTwoToy

/-- For a single orbital with occupation f > 0, unit density u > 0 and no background density, the KIPZ correction in the model E[x] = ga·x² + gb·x³ equals −E[f·u], minus the Hartree-exchange-correlation energy of the orbital's actual density. -/
theorem one_electron_kipz_correction_eq_neg_hxc_energy (f u ga gb : ℝ) (hf : 0 < f) (hu : 0 < u) (hga : 0 < ga) (hgb : 0 < gb) :
    ga * (0 + 0 * u) ^ 2 + gb * (0 + 0 * u) ^ 3 - (ga * (0 + f * u) ^ 2 + gb * (0 + f * u) ^ 3) + f * (ga * (0 + 1 * u) ^ 2 + gb * (0 + 1 * u) ^ 3 - (ga * (0 + 0 * u) ^ 2 + gb * (0 + 0 * u) ^ 3) - (ga * (1 * u) ^ 2 + gb * (1 * u) ^ 3)) = -(ga * (f * u) ^ 2 + gb * (f * u) ^ 3) := by
  ring

/-- In the two-site model, the derivative of the total correction −E[n₁] − E[n₂] = −(ga + gb)(cos⁶q + sin⁶q) with respect to the mixing angle q equals twice the Pederson matrix element ⟨φ₁|v₁ − v₂|φ₂⟩, written as a sum over the two sites. -/
theorem two_site_correction_deriv_eq_twice_pederson_element (ga gb q : ℝ) (hga : 0 < ga) (hgb : 0 < gb) :
    deriv (fun q ↦ (-(ga + gb)) * ((cos q) ^ 6 + (sin q) ^ 6)) q = 2 * ((-sin q) * cos q * ((-3) * ga) * ((cos q) ^ 4 - (sin q) ^ 4) + sin q * cos q * ((-3) * gb) * ((sin q) ^ 4 - (cos q) ^ 4)) := by
  have hder : HasDerivAt (fun q ↦ (-(ga + gb)) * ((cos q) ^ 6 + (sin q) ^ 6)) _ q :=
    (((hasDerivAt_id' _).cos.fun_pow 6).fun_add ((hasDerivAt_id' _).sin.fun_pow 6)).const_mul (-(ga + gb))
  rw [hder.deriv]
  ring

end TheKipzCorrectionInTwoToy
